import Mathlib

/-!
# Two factorisations for the spontaneous magnetisation of the square-lattice Ising model

Spins ±1 on an infinite square lattice in zero field interact with their nearest neighbours through a ferromagnetic coupling J > 0. At temperature T, the low-temperature expansion variable is u = exp(−4J/(k_B T)), where k_B is Boltzmann's constant. The symbol M8 stands for M⁸, the eighth power of the spontaneous mean spin M. The Onsager–Yang formula M⁸ = 1 − 16u²/(1 − u)⁴ is taken as a premise. It holds up to the critical point u_c = 3 − 2√2, the smaller zero of 1 − 6u + u². The symbol D stands for the polynomial 1 − 6u + 6u³ − u⁴, which equals −4uM/(dM/du) for 0 < u < u_c and is thus the denominator of the logarithmic derivative (dM/du)/M = −4u/D. The theorems are algebraic identities in the real numbers u, M8 and D.
-/

open Real

namespace TwoFactorisationsForTheSpontaneousMagnetisation

/-- For u > 0 and u ≠ 1, the Onsager–Yang expression 1 − 16u²/(1 − u)⁴ for the eighth power of the magnetisation equals (1 + u)²(1 − 6u + u²)/(1 − u)⁴. -/
theorem magnetisation_eighth_power_factorisation (u M8 : ℝ) (hu : 0 < u) (hne : (1 - u) ^ 4 ≠ 0) (eM8 : M8 = 1 - 16 * u ^ 2 / (1 - u) ^ 4) :
    M8 = (1 + u) ^ 2 * (1 - 6 * u + u ^ 2) / (1 - u) ^ 4 := by
  subst eM8
  grind

/-- For u > 0, the denominator D = 1 − 6u + 6u³ − u⁴ of the magnetisation's logarithmic derivative factorises as (1 − u²)(1 − 6u + u²). -/
theorem log_derivative_denominator_factorisation (u D : ℝ) (hu : 0 < u) (eD : D = 1 - 6 * u + 6 * u ^ 3 - u ^ 4) :
    D = (1 - u ^ 2) * (1 - 6 * u + u ^ 2) := by
  subst eD
  ring

end TwoFactorisationsForTheSpontaneousMagnetisation
